import Mathlib

/-!
# InAs wetting layer: energy slope and sensitivity of the excess-energy amplitude to thickness readings

An InAs wetting layer of thickness x coexists with large coherent islands, whose surface energy and covered area are neglected. He is the deposited volume per area, Ae·exp(−x/de) the layer's excess energy per area (amplitude Ae, decay length de), we the flat film's strain energy per volume, and be the energy per volume relaxed in islands. Up to a constant, the energy per area is F = Ae·exp(−x/de) + we·x + (we−be)(He−x).

Next, p and q are the equilibrium thicknesses (F′ = 0) on two substrates sharing Ae and de, with be equal to b₁ and b₂ respectively. The dimensionless ell is ln(b₁/b₂). The equilibrium conditions give de = (q−p)/ell and, in fixed units, ln(Ae/b₁) = ln(de) + u, where u = p/de = p·ell/(q−p).
-/

open Real

namespace InasWettingLayerEnergySlopeAnd

/-- At fixed deposited volume per area He, the derivative of the energy per area F with respect to the wetting-layer thickness x is be − (Ae/de)·exp(−x/de), which does not contain the flat-film strain energy we. -/
theorem energy_per_area_deriv_thickness (x Ae be de we He : ℝ) (hx : 0 < x) (hAe : 0 < Ae) (hbe : 0 < be) (hde : 0 < de)
    (hwe : 0 < we) (hHe : 0 < He) :
    deriv (fun x ↦ Ae * exp ((-x) / de) + we * x + (we - be) * (He - x)) x = be - Ae / de * exp ((-x) / de) := by
  have hder : HasDerivAt (fun x ↦ Ae * exp ((-x) / de) + we * x + (we - be) * (He - x)) _ x :=
    ((((hasDerivAt_id' _).fun_neg.div_const de).exp.const_mul Ae).fun_add ((hasDerivAt_id' _).const_mul we)).fun_add (((hasDerivAt_id' _).const_sub He).const_mul (we - be))
  rw [hder.deriv]
  ring

/-- For q ≠ p, the derivative of ln((q−p)/ell) + p·ell/(q−p), the expression for ln(Ae/b₁), with respect to the first thickness p at fixed q and ell is (ell + u − 1)/(q−p), where u = p·ell/(q−p). -/
theorem log_amplitude_deriv_first_thickness (p q ell : ℝ) (hp : 0 < p) (hq : 0 < q) (hell : 0 < ell) (hne : q - p ≠ 0) :
    deriv (fun p ↦ log ((q - p) / ell) + p * ell / (q - p)) p = (ell + p * ell / (q - p) - 1) / (q - p) := by
  have hder : HasDerivAt (fun p ↦ log ((q - p) / ell) + p * ell / (q - p)) _ p :=
    ((((hasDerivAt_id' _).const_sub q).div_const ell).log (by positivity)).fun_add (((hasDerivAt_id' _).mul_const ell).fun_div ((hasDerivAt_id' _).const_sub q) hne)
  rw [hder.deriv]
  field_simp
  ring

/-- For q ≠ p, the derivative of ln((q−p)/ell) + p·ell/(q−p), the expression for ln(Ae/b₁), with respect to the second thickness q at fixed p and ell is −(u − 1)/(q−p), where u = p·ell/(q−p). -/
theorem log_amplitude_deriv_second_thickness (p q ell : ℝ) (hp : 0 < p) (hq : 0 < q) (hell : 0 < ell) (hne : q - p ≠ 0) :
    deriv (fun q ↦ log ((q - p) / ell) + p * ell / (q - p)) q = (-(p * ell / (q - p) - 1)) / (q - p) := by
  have hder : HasDerivAt (fun q ↦ log ((q - p) / ell) + p * ell / (q - p)) _ q :=
    ((((hasDerivAt_id' _).sub_const p).div_const ell).log (by positivity)).fun_add ((hasDerivAt_const _ (p * ell)).fun_div ((hasDerivAt_id' _).sub_const p) hne)
  rw [hder.deriv]
  field_simp
  ring

end InasWettingLayerEnergySlopeAnd
